import Mathlib

/-!
# Vapour–liquid equilibrium of oxygen in nitrogen

Nitrogen containing oxygen as the less volatile component is rectified in a column of ideal stages. The vapour and the liquid leaving a stage are in equilibrium, with y the oxygen mole fraction in the vapour and xe that in the liquid. The relative volatility of nitrogen to oxygen, a = ((1 − y)/(1 − xe))/(y/xe), is taken as constant. The equilibrium curve gives the liquid mole fraction as a function of the vapour mole fraction: xe = a·y/(1 + (a − 1)·y).
-/

open Real

namespace VapourLiquidEquilibriumOfOxygenIn

/-- If the oxygen mole fraction xe in the liquid is given by the equilibrium curve, the relative volatility of nitrogen to oxygen formed from y and xe equals a. -/
theorem relative_volatility_of_equilibrium_curve (a y xe : ℝ) (ha : 0 < a) (hy : 0 < y) (hne : 1 + (a - 1) * y ≠ 0) (hne1 : y / xe ≠ 0)
    (hne2 : 1 - xe ≠ 0) (hne3 : xe ≠ 0) (exe : xe = a * y / (1 + (a - 1) * y)) :
    (1 - y) / (1 - xe) / (y / xe) = a := by
  subst exe
  grind

/-- At zero oxygen content, the derivative of the liquid mole fraction of oxygen with respect to its vapour mole fraction y along the equilibrium curve equals the relative volatility a. -/
theorem equilibrium_curve_slope_at_zero_oxygen (a : ℝ) (ha : 0 < a) (hne : 1 + (a - 1) * 0 ≠ 0) :
    deriv (fun y ↦ a * y / (1 + (a - 1) * y)) 0 = a := by
  have hder : HasDerivAt (fun y ↦ a * y / (1 + (a - 1) * y)) _ 0 :=
    ((hasDerivAt_id' _).const_mul a).fun_div (((hasDerivAt_id' _).const_mul (a - 1)).const_add 1) (by positivity)
  rw [hder.deriv]
  ring

end VapourLiquidEquilibriumOfOxygenIn
